import Mathlib

/-!
# Etching of a miscut silicon surface by step flow and pit nucleation

Silicon etches layer by layer: steps retreat at constant isotropic speed vs, and pits open randomly at uniform rate I. A flat facet loses w0 layers per unit time. A Lorentz transformation with invariant speed vs, velocity b·vs and gam = 1/√(1 − b²) maps position xs and time ts on a miscut surface to Xb and Tb on the flat facet. The steady mean depth, in layers, is w0·Tb.

A pit of age ss was born a distance ds ahead of a straight step.

I and vs follow Arrhenius laws in Bs = 1/(k_B T), with activation energies Epit and Estep. The flat-facet etch rate, proportional to (I·vs²)^(1/3), has Arrhenius prefactor cs and square QB0. The step-flow rate, proportional to vs, has prefactor ms. Their squares add to QBall, the squared total etch rate.
-/

open Real

namespace EtchingOfAMiscutSiliconSurface

/-- The Lorentz transformation with the step speed as invariant speed preserves the quadratic form (step speed × time)² − position². -/
theorem lorentz_map_preserves_step_cone_form (xs ts vs b gam Tb Xb : ℝ) (hxs : 0 < xs) (hts : 0 < ts) (hvs : 0 < vs) (hb : 0 < b)
    (hne : √(1 - b ^ 2) ≠ 0) (egam : gam = 1 / √(1 - b ^ 2))
    (eTb : Tb = gam * (ts + b * xs / vs)) (eXb : Xb = gam * (xs + b * vs * ts)) :
    vs ^ 2 * Tb ^ 2 - Xb ^ 2 = vs ^ 2 * ts ^ 2 - xs ^ 2 := by
  subst eXb eTb egam
  grind

/-- The transformation from (xs, ts) to (Xb, Tb) has Jacobian determinant 1. -/
theorem lorentz_map_jacobian_eq_one (xs ts vs b : ℝ) (hxs : 0 < xs) (hts : 0 < ts) (hvs : 0 < vs) (hb : 0 < b)
    (hne : √(1 - b ^ 2) ≠ 0) :
    deriv (fun xs ↦ 1 / √(1 - b ^ 2) * (xs + b * vs * ts)) xs * deriv (fun ts ↦ 1 / √(1 - b ^ 2) * (ts + b * xs / vs)) ts - deriv (fun ts ↦ 1 / √(1 - b ^ 2) * (xs + b * vs * ts)) ts * deriv (fun xs ↦ 1 / √(1 - b ^ 2) * (ts + b * xs / vs)) xs = 1 := by
  have hder1 : HasDerivAt (fun xs ↦ 1 / √(1 - b ^ 2) * (xs + b * vs * ts)) _ xs :=
    ((hasDerivAt_id' _).add_const (b * vs * ts)).const_mul (1 / √(1 - b ^ 2))
  have hder2 : HasDerivAt (fun ts ↦ 1 / √(1 - b ^ 2) * (ts + b * xs / vs)) _ ts :=
    ((hasDerivAt_id' _).add_const (b * xs / vs)).const_mul (1 / √(1 - b ^ 2))
  have hder3 : HasDerivAt (fun ts ↦ 1 / √(1 - b ^ 2) * (xs + b * vs * ts)) _ ts :=
    (((hasDerivAt_id' _).const_mul (b * vs)).const_add xs).const_mul (1 / √(1 - b ^ 2))
  have hder4 : HasDerivAt (fun xs ↦ 1 / √(1 - b ^ 2) * (ts + b * xs / vs)) _ xs :=
    ((((hasDerivAt_id' _).const_mul b).div_const vs).const_add ts).const_mul (1 / √(1 - b ^ 2))
  rw [hder1.deriv, hder2.deriv, hder3.deriv, hder4.deriv]
  grind

/-- The net step density of the miscut surface, the derivative of the mean depth w0·Tb with respect to xs, equals gam·w0·(b·vs)/vs². -/
theorem step_density_of_miscut_surface (xs ts vs w0 b gam : ℝ) (hxs : 0 < xs) (hts : 0 < ts) (hvs : 0 < vs) (hw0 : 0 < w0)
    (hb : 0 < b) (hne : √(1 - b ^ 2) ≠ 0) (egam : gam = 1 / √(1 - b ^ 2)) :
    deriv (fun xs ↦ w0 * (1 / √(1 - b ^ 2) * (ts + b * xs / vs))) xs = gam * w0 * (b * vs) / vs ^ 2 := by
  subst egam
  have hder : HasDerivAt (fun xs ↦ w0 * (1 / √(1 - b ^ 2) * (ts + b * xs / vs))) _ xs :=
    (((((hasDerivAt_id' _).const_mul b).div_const vs).const_add ts).const_mul (1 / √(1 - b ^ 2))).const_mul w0
  rw [hder.deriv]
  field_simp

/-- For the mean depth w0·Tb, the squared etch rate in layers per unit time (the derivative with respect to ts) minus vs² times the squared step density (the derivative with respect to xs) equals the squared flat-facet rate w0². -/
theorem pit_and_step_flow_rates_add_in_quadrature (xs ts vs w0 b : ℝ) (hxs : 0 < xs) (hts : 0 < ts) (hvs : 0 < vs) (hw0 : 0 < w0)
    (hb : 0 < b) (hne : √(1 - b ^ 2) ≠ 0) :
    (deriv (fun ts ↦ w0 * (1 / √(1 - b ^ 2) * (ts + b * xs / vs))) ts) ^ 2 - vs ^ 2 * (deriv (fun xs ↦ w0 * (1 / √(1 - b ^ 2) * (ts + b * xs / vs))) xs) ^ 2 = w0 ^ 2 := by
  have hder1 : HasDerivAt (fun ts ↦ w0 * (1 / √(1 - b ^ 2) * (ts + b * xs / vs))) _ ts :=
    (((hasDerivAt_id' _).add_const (b * xs / vs)).const_mul (1 / √(1 - b ^ 2))).const_mul w0
  have hder2 : HasDerivAt (fun xs ↦ w0 * (1 / √(1 - b ^ 2) * (ts + b * xs / vs))) _ xs :=
    (((((hasDerivAt_id' _).const_mul b).div_const vs).const_add ts).const_mul (1 / √(1 - b ^ 2))).const_mul w0
  rw [hder1.deriv, hder2.deriv]
  grind

/-- The squared half-width of the bulge formed when a pit merges with a step, given by Pythagoras as (vs·ss)² − (vs·ss − ds)², equals 2·ds·vs·ss − ds². -/
theorem bulge_half_width_squared (ss vs ds : ℝ) (hss : 0 < ss) (hvs : 0 < vs) (hds : 0 < ds) :
    (vs * ss) ^ 2 - (vs * ss - ds) ^ 2 = 2 * ds * vs * ss - ds ^ 2 := by
  ring

/-- The apparent activation energy, minus the derivative of the logarithm of the total etch rate with respect to Bs, equals Estep + p·(Epit − Estep)/3, where p = QB0/QBall is the pit weight. -/
theorem apparent_activation_energy (cs ms Bs Epit Estep QB0 QBall : ℝ) (hcs : 0 < cs) (hms : 0 < ms) (hBs : 0 < Bs)
    (hEpit : 0 < Epit) (hEstep : 0 < Estep)
    (eQB0 : QB0 = cs ^ 2 * exp ((-2) * (Epit + 2 * Estep) * Bs / 3))
    (eQBall : QBall = QB0 + ms ^ 2 * exp ((-2) * Estep * Bs)) :
    -deriv (fun Bs ↦ log (cs ^ 2 * exp ((-2) * (Epit + 2 * Estep) * Bs / 3) + ms ^ 2 * exp ((-2) * Estep * Bs)) / 2) Bs = Estep + QB0 / QBall * (Epit - Estep) / 3 := by
  subst eQBall eQB0
  have hder : HasDerivAt (fun Bs ↦ log (cs ^ 2 * exp ((-2) * (Epit + 2 * Estep) * Bs / 3) + ms ^ 2 * exp ((-2) * Estep * Bs)) / 2) _ Bs :=
    ((((((hasDerivAt_id' _).const_mul ((-2) * (Epit + 2 * Estep))).div_const 3).exp.const_mul (cs ^ 2)).fun_add (((hasDerivAt_id' _).const_mul ((-2) * Estep)).exp.const_mul (ms ^ 2))).log (by positivity)).div_const 2
  rw [hder.deriv]
  field_simp
  ring

end EtchingOfAMiscutSiliconSurface
